import Mathlib

/-!
# Delay of an RC wire divided into segments by repeaters

A uniform wire of length LL, with resistance rr and capacitance cc per unit length, is divided into k segments, each driven by a repeater of size hh and loaded by one repeater input. A repeater has output resistance R = rz/hh, input capacitance C_L = hh·cz and parasitic output capacitance C_p = pp·hh·cz. A segment of length l has resistance R_w = rr·l and capacitance C_w = cc·l. Stage delays add, and each is modelled as aa·[R·(C_p+C_w+C_L) + R_w·C_L] + bb·R_w·C_w, with half-swing weights aa = ln 2 and bb ≈ 0.38. The intrinsic stage delay is τ = aa·rz·cz·(1+pp), and x = LL/√(τ/(bb·rr·cc)) is the scaled wire length. For three segments, la, lb and lc are their lengths. In the theorems all variables, including k, aa and bb, are arbitrary positive reals.
-/

open Real

namespace DelayOfAnRcWireDivided

/-- For three segments, the sum of the squared lengths equals one third of the squared total length plus the squared deviations of the lengths from their mean. -/
theorem three_segment_squares_eq_equal_split_plus_deviations (la lb lc : ℝ) (hla : 0 < la) (hlb : 0 < lb) (hlc : 0 < lc) :
    la ^ 2 + lb ^ 2 + lc ^ 2 = (la + lb + lc) ^ 2 / 3 + (la - (la + lb + lc) / 3) ^ 2 + (lb - (la + lb + lc) / 3) ^ 2 + (lc - (la + lb + lc) / 3) ^ 2 := by
  ring

/-- The delays of k equal stages, each with a segment of length LL/k, add up to k·τ + aa·LL·(rz·cc/hh + rr·cz·hh) + bb·rr·cc·LL²/k. -/
theorem total_delay_of_equal_segments (k aa bb rr cc rz cz pp hh LL : ℝ) (hk : 0 < k) (haa : 0 < aa) (hbb : 0 < bb)
    (hrr : 0 < rr) (hcc : 0 < cc) (hrz : 0 < rz) (hcz : 0 < cz) (hpp : 0 < pp) (hhh : 0 < hh)
    (hLL : 0 < LL) :
    k * (aa * (rz / hh * (pp * hh * cz + cc * LL / k + hh * cz) + rr * LL / k * hh * cz) + bb * rr * cc * (LL / k) ^ 2) = k * aa * rz * cz * (1 + pp) + aa * LL * (rz * cc / hh + rr * cz * hh) + bb * rr * cc * LL ^ 2 / k := by
  field_simp
  ring

/-- Going from k to k+1 equal segments changes the k-dependent part of the total delay, k·τ + bb·rr·cc·LL²/k, by τ − bb·rr·cc·LL²/(k·(k+1)). -/
theorem delay_change_from_one_more_segment (k aa bb rr cc rz cz pp LL : ℝ) (hk : 0 < k) (haa : 0 < aa) (hbb : 0 < bb) (hrr : 0 < rr)
    (hcc : 0 < cc) (hrz : 0 < rz) (hcz : 0 < cz) (hpp : 0 < pp) (hLL : 0 < LL) :
    (k + 1) * aa * rz * cz * (1 + pp) + bb * rr * cc * LL ^ 2 / (k + 1) - (k * aa * rz * cz * (1 + pp) + bb * rr * cc * LL ^ 2 / k) = aa * rz * cz * (1 + pp) - bb * rr * cc * LL ^ 2 / (k * (k + 1)) := by
  field_simp
  ring

/-- The k-dependent part of the total delay in units of τ, k + x²/k, equals 2·x plus the excess (k − x)²/k. -/
theorem scaled_delay_completed_square (k x : ℝ) (hk : 0 < k) (hx : 0 < x) :
    k + x ^ 2 / k = 2 * x + (k - x) ^ 2 / k := by
  field_simp
  ring

end DelayOfAnRcWireDivided
